import Mathlib

/-!
# Oxide closure of trenches and round holes in silicon

Silicon oxidises uniformly on the walls of a long trench or round hole. All consumed silicon stays in the attached, incompressible oxide; the remaining silicon is rigid, and nothing moves along the cavity. G is the oxide-to-silicon volume ratio per silicon atom, and k = G − 1.

The trench has initial width y between its silicon walls. sT is the silicon thickness lost per wall at closure from bare walls; d is the thickness of an oxide liner deposited on each wall beforehand. The initially bare hole has initial radius a and radial silicon loss q.

The hole's oxide is also treated as a Newtonian liquid of viscosity visc with a traction-free void surface and no inertia. There r is the distance from the axis, u the void radius, v the outward radial velocity, K1 the inward speed times r, and srr and stt the radial and circumferential stresses, positive in tension.
-/

open Real

namespace OxideClosureOfTrenchesAndRound

/-- When a trench with bare walls has just closed, the distance between its silicon walls, y + 2 sT, equals twice the oxide thickness G sT on each wall. -/
theorem final_silicon_wall_distance_eq_twice_oxide_thickness (k y G sT : ℝ) (hk : 0 < k) (hy : 0 < y) (eG : G = 1 + k) (esT : sT = y / (2 * k)) :
    y + 2 * sT = 2 * G * sT := by
  subst esT eG
  field_simp
  ring

/-- At equal radial silicon loss q, the square of the void radius given by the flat-wall rule, a − k q, exceeds the square of the hole's void radius from the area balance by G k q². -/
theorem flat_wall_void_radius_sq_sub_hole_void_radius_sq (k a q G : ℝ) (hk : 0 < k) (ha : 0 < a) (hq : 0 < q) (eG : G = 1 + k) :
    (a - k * q) ^ 2 - (G * a ^ 2 - k * (a + q) ^ 2) = G * k * q ^ 2 := by
  subst eG
  ring

/-- In the viscous oxide around the hole, the radial stress minus the circumferential stress equals twice the viscosity times the difference between the radial strain rate dv/dr and the circumferential strain rate v/r. -/
theorem stress_difference_eq_twice_viscosity_times_strain_rate_difference (r u K1 visc srr stt v : ℝ) (hr : 0 < r) (hu : 0 < u) (hK1 : 0 < K1) (hvisc : 0 < visc)
    (esrr : srr = (-2) * visc * K1 * (1 / u ^ 2 - 1 / r ^ 2))
    (estt : stt = (-2) * visc * K1 * (1 / u ^ 2 + 1 / r ^ 2)) (ev : v = (-K1) / r) :
    srr - stt = 2 * visc * (deriv (fun r ↦ (-K1) / r) r - v / r) := by
  subst ev estt esrr
  have hder : HasDerivAt (fun r ↦ (-K1) / r) _ r :=
    (hasDerivAt_const _ (-K1)).fun_div (hasDerivAt_id' _) (by positivity)
  rw [hder.deriv]
  ring

/-- For a trench with a liner of thickness d on each wall, the liner and the oxide grown up to closure have the total thickness (G y − 2 d)/(2 k) per wall. -/
theorem lined_trench_total_oxide_thickness_at_closure (k y d G : ℝ) (hk : 0 < k) (hy : 0 < y) (hd : 0 < d) (eG : G = 1 + k) :
    d + G * (y - 2 * d) / (2 * k) = (G * y - 2 * d) / (2 * k) := by
  subst eG
  field_simp
  ring

/-- For a trench with bare walls, let 1/(2 k) be the silicon loss per wall at closure divided by the initial width. G times the derivative of its logarithm with respect to k equals −G/k. -/
theorem trench_silicon_loss_log_sensitivity_to_volume_ratio (k G : ℝ) (hk : 0 < k) (eG : G = 1 + k) :
    G * deriv (fun k ↦ log (1 / (2 * k))) k = (-G) / k := by
  subst eG
  have hder : HasDerivAt (fun k ↦ log (1 / (2 * k))) _ k :=
    ((hasDerivAt_const _ 1).fun_div ((hasDerivAt_id' _).const_mul 2) (by positivity)).log (by positivity)
  rw [hder.deriv]
  field_simp
  ring

end OxideClosureOfTrenchesAndRound
